import Mathlib

/-!
# Current and voltage along the overlap of two polysilicon layers

Two polysilicon strips A and B of width W, each a uniform ohmic sheet, overlap with a thin oxide of constant contact resistivity ρc between them. A current I enters A at one end of the overlap and leaves B at the other. The current density through the oxide is v/ρc, where v is the local potential of A minus that of B.

In the theorems, x is the overlap length, z is the position measured from the entry end, ra and rb are the sheet resistances of A and B, and y = √(ρc/(ra + rb)) is the transfer length. All five are positive. The current fraction in B is cur, and vol is the scaled voltage W·v/I. Their profiles are taken as given:

cur = ra/(ra + rb) + [rb·sinh(z/y) − ra·sinh((x − z)/y)]/[(ra + rb)·sinh(x/y)],

vol = y·[rb·cosh(z/y) + ra·cosh((x − z)/y)]/sinh(x/y).
-/

open Real

namespace CurrentAndVoltageAlongTheOverlap

/-- The derivative with respect to z of the current fraction in sheet B, multiplied by the contact resistivity (ra + rb)·y², equals the scaled voltage vol across the oxide. -/
theorem contact_resistivity_mul_current_gradient_eq_oxide_voltage (x y z ra rb vol : ℝ) (hx : 0 < x) (hy : 0 < y) (hz : 0 < z) (hra : 0 < ra)
    (hrb : 0 < rb)
    (evol : vol = y * (rb * cosh (z / y) + ra * cosh ((x - z) / y)) / sinh (x / y)) :
    (ra + rb) * y ^ 2 * deriv (fun z ↦ ra / (ra + rb) + (rb * sinh (z / y) - ra * sinh ((x - z) / y)) / ((ra + rb) * sinh (x / y))) z = vol := by
  subst evol
  have hder : HasDerivAt (fun z ↦ ra / (ra + rb) + (rb * sinh (z / y) - ra * sinh ((x - z) / y)) / ((ra + rb) * sinh (x / y))) _ z :=
    (((((hasDerivAt_id' _).div_const y).sinh.const_mul rb).fun_sub ((((hasDerivAt_id' _).const_sub x).div_const y).sinh.const_mul ra)).div_const ((ra + rb) * sinh (x / y))).const_add (ra / (ra + rb))
  rw [hder.deriv]
  field_simp
  ring

/-- The derivative with respect to z of the scaled voltage across the oxide equals (ra + rb)·cur − ra. This is the scaled ohmic drop per unit length in sheet B, rb·cur, minus that in sheet A, ra·(1 − cur). -/
theorem oxide_voltage_gradient_eq_difference_of_ohmic_drops (x y z ra rb cur : ℝ) (hx : 0 < x) (hy : 0 < y) (hz : 0 < z) (hra : 0 < ra)
    (hrb : 0 < rb)
    (ecur : cur = ra / (ra + rb) + (rb * sinh (z / y) - ra * sinh ((x - z) / y)) / ((ra + rb) * sinh (x / y))) :
    deriv (fun z ↦ y * (rb * cosh (z / y) + ra * cosh ((x - z) / y)) / sinh (x / y)) z = (ra + rb) * cur - ra := by
  subst ecur
  have hder : HasDerivAt (fun z ↦ y * (rb * cosh (z / y) + ra * cosh ((x - z) / y)) / sinh (x / y)) _ z :=
    (((((hasDerivAt_id' _).div_const y).cosh.const_mul rb).fun_add ((((hasDerivAt_id' _).const_sub x).div_const y).cosh.const_mul ra)).const_mul y).div_const (sinh (x / y))
  rw [hder.deriv]
  field_simp
  ring

end CurrentAndVoltageAlongTheOverlap
